import Mathlib

/-!
# Nuclear shielding of a hydrogen-like ion in an electric field: two algebraic steps

A spinless, nonrelativistic 1s electron is bound to a fixed nucleus of charge number Z (as in Li²⁺) in a uniform electric field along z. With lengths in a₀/Z and energies in Z² hartree, H = −½∇² − 1/r + Fz, where F is the scaled field. Here r is the electron–nucleus distance, w = cos θ, and P2 is the second Legendre polynomial of w.

Through second order the state is proportional to ψ₀(1 + F·f1 + F²·f2), with ψ₀ = exp(−r)/√π and f1 = −u·w. The F² coefficient of the squared bracket is gg; g0 and g2 are radial polynomials.

The radial function vv solves (H₀ + ½)[vv·(y/r)ψ₀] = u·(y/r)ψ₀, with H₀ the field-free Hamiltonian. The paramagnetic shielding perpendicular to the field is −α²ZF² times the ψ₀² average of u·vv/(3r³), α being the fine-structure constant. The explicit forms of u, f1, f2 and vv are taken as premises.
-/

open Real

namespace NuclearShieldingOfAHydrogenLike

/-- For the given f1 and f2, the second-order factor gg = f1² + 2·f2 of the unnormalised electron density equals g0 + g2·P2, with g0 = 11r²/6 + 5r³/6 + r⁴/6 and g2 = 23r²/12 + 3r³/2 + r⁴/3. -/
theorem second_order_density_factor_legendre_decomposition (r w P2 g0 g2 u f1 f2 gg : ℝ) (hr : 0 < r) (eP2 : P2 = (3 * w ^ 2 - 1) / 2)
    (eg0 : g0 = 11 * r ^ 2 / 6 + 5 * r ^ 3 / 6 + r ^ 4 / 6)
    (eg2 : g2 = 23 * r ^ 2 / 12 + 3 * r ^ 3 / 2 + r ^ 4 / 3) (eu : u = r + r ^ 2 / 2)
    (ef1 : f1 = (-u) * w)
    (ef2 : f2 = (18 * r ^ 2 + 6 * r ^ 3 + r ^ 4) / 24 + (15 * r ^ 2 + 10 * r ^ 3 + 2 * r ^ 4) * P2 / 24)
    (egg : gg = f1 ^ 2 + 2 * f2) :
    gg = g0 + g2 * P2 := by
  subst egg ef2 ef1 eu eg2 eg0 eP2
  ring

/-- For r > 0, u = r + r²/2 and vv = (22r + 11r² + 2r³)/12, the radial factor u·vv/(3r³) in the perpendicular paramagnetic shielding equals (44/r + 44 + 15r + 2r²)/72. -/
theorem paramagnetic_shielding_radial_factor_in_powers_of_r (r u vv : ℝ) (hr : 0 < r) (eu : u = r + r ^ 2 / 2)
    (evv : vv = (22 * r + 11 * r ^ 2 + 2 * r ^ 3) / 12) :
    u * vv / (3 * r ^ 3) = (44 / r + 44 + 15 * r + 2 * r ^ 2) / 72 := by
  subst evv eu
  field_simp
  ring

end NuclearShieldingOfAHydrogenLike
